import Mathlib

/-!
# Ligand decomposition and the upper temperature of self-limited atomic layer deposition

During a precursor pulse of length t at constant temperature T, initially empty surface sites fill at the constant rate a per empty site. Adsorbed fragments block their sites until they decompose, with the first-order rate constant k = Ap·exp(−Es/T), and reopen them. Ap is the Arrhenius prefactor, and Es = E/R is the molar barrier divided by the gas constant. At time u after the pulse starts, the coverage θ of intact fragments obeys dθ/du = a(1 − θ) − kθ.

Growth counts as self-limited when D, the number of fragments decomposed per site during the pulse, stays below the tolerance f. For fast adsorption D tends to kt, and kt = f defines the limiting temperature T* = Es/L, where L = ln(Ap·t/f) and Ap·t > f is assumed. Each derivative of T* holds the other parameters fixed.
-/

open Real

namespace LigandDecompositionAndTheUpperTemperature

/-- The coverage θ(u) = a/(a + k)·(1 − exp(−(a + k)u)) satisfies the balance of filling and decomposition, dθ/du = a(1 − θ) − kθ. -/
theorem coverage_satisfies_filling_decomposition_balance (k a u : ℝ) (hk : 0 < k) (ha : 0 < a) (hu : 0 < u) :
    deriv (fun u ↦ a / (a + k) * (1 - exp ((-(a + k)) * u))) u = a * (1 - a / (a + k) * (1 - exp ((-(a + k)) * u))) - k * a / (a + k) * (1 - exp ((-(a + k)) * u)) := by
  have hder : HasDerivAt (fun u ↦ a / (a + k) * (1 - exp ((-(a + k)) * u))) _ u :=
    (((hasDerivAt_id' _).const_mul (-(a + k))).exp.const_sub 1).const_mul (a / (a + k))
  rw [hder.deriv]
  field_simp
  ring

/-- The expression ak/(a + k)·(t − 1/a), which serves as a lower bound on the number of decomposed fragments per site, equals k(at − 1)/(a + k). -/
theorem decomposition_lower_bound_expression_simplifies (k a t : ℝ) (hk : 0 < k) (ha : 0 < a) (ht : 0 < t) :
    a * k / (a + k) * (t - 1 / a) = k * (a * t - 1) / (a + k) := by
  field_simp

/-- The limiting temperature T* = Es/L changes with the pulse length t according to t·∂T*/∂t = −Es/L². -/
theorem limiting_temperature_sensitivity_to_pulse_length (t Ap Es f : ℝ) (ht : 0 < t) (hAp : 0 < Ap) (hEs : 0 < Es) (hf : 0 < f)
    (hne : log (Ap * t / f) ≠ 0) (hne1 : (log (Ap * t / f)) ^ 2 ≠ 0) :
    t * deriv (fun t ↦ Es / log (Ap * t / f)) t = (-Es) / (log (Ap * t / f)) ^ 2 := by
  have hder : HasDerivAt (fun t ↦ Es / log (Ap * t / f)) _ t :=
    (hasDerivAt_const _ Es).fun_div ((((hasDerivAt_id' _).const_mul Ap).div_const f).log (by positivity)) hne
  rw [hder.deriv]
  field_simp
  ring

/-- The limiting temperature T* = Es/L changes with the Arrhenius prefactor Ap according to Ap·∂T*/∂Ap = −Es/L². -/
theorem limiting_temperature_sensitivity_to_prefactor (t Ap Es f : ℝ) (ht : 0 < t) (hAp : 0 < Ap) (hEs : 0 < Es) (hf : 0 < f)
    (hne : log (Ap * t / f) ≠ 0) (hne1 : (log (Ap * t / f)) ^ 2 ≠ 0) :
    Ap * deriv (fun Ap ↦ Es / log (Ap * t / f)) Ap = (-Es) / (log (Ap * t / f)) ^ 2 := by
  have hder : HasDerivAt (fun Ap ↦ Es / log (Ap * t / f)) _ Ap :=
    (hasDerivAt_const _ Es).fun_div ((((hasDerivAt_id' _).mul_const t).div_const f).log (by positivity)) hne
  rw [hder.deriv]
  field_simp
  ring

/-- The limiting temperature T* = Es/L changes with the tolerance f according to f·∂T*/∂f = Es/L². -/
theorem limiting_temperature_sensitivity_to_tolerance (t Ap Es f : ℝ) (ht : 0 < t) (hAp : 0 < Ap) (hEs : 0 < Es) (hf : 0 < f)
    (hne : log (Ap * t / f) ≠ 0) (hne1 : (log (Ap * t / f)) ^ 2 ≠ 0) :
    f * deriv (fun f ↦ Es / log (Ap * t / f)) f = Es / (log (Ap * t / f)) ^ 2 := by
  have hder : HasDerivAt (fun f ↦ Es / log (Ap * t / f)) _ f :=
    (hasDerivAt_const _ Es).fun_div (((hasDerivAt_const _ (Ap * t)).fun_div (hasDerivAt_id' _) (by positivity)).log (by positivity)) hne
  rw [hder.deriv]
  field_simp
  ring

end LigandDecompositionAndTheUpperTemperature
